import Mathlib

/-!
# GeF₃ fraction and residence time in an ion source fed with GeF₄

An ion source is fed with pure GeF₄, which loses fluorine atoms one at a time in its plasma: GeF₄ → GeF₃ → GeF₂. Both steps are first order and irreversible. The source is well mixed and at steady state, and every germanium-bearing molecule has the same probability per unit time, 1/tau, of leaving it.

The symbols k1 and k2 are the dissociation rates of GeF₄ and GeF₃, as probabilities per unit time for a given molecule, and tau is the residence time. The rates stay fixed while tau varies. The GeF₃ fraction y is the number of GeF₃ molecules divided by the number of all germanium-bearing molecules in the neutral gas. Under these premises it is k1·tau/((1 + k1·tau)(1 + k2·tau)).
-/

open Real

namespace GefFractionAndResidenceTimeIn

/-- The derivative of the reciprocal GeF₃ fraction with respect to the residence time tau is −1/(k1·tau²) + k2. -/
theorem deriv_reciprocal_gef3_fraction (k1 k2 tau : ℝ) (hk1 : 0 < k1) (hk2 : 0 < k2) (htau : 0 < tau) :
    deriv (fun tau ↦ 1 / (k1 * tau / ((1 + k1 * tau) * (1 + k2 * tau)))) tau = (-1) / (k1 * tau ^ 2) + k2 := by
  have hder : HasDerivAt (fun tau ↦ 1 / (k1 * tau / ((1 + k1 * tau) * (1 + k2 * tau)))) _ tau :=
    (hasDerivAt_const _ 1).fun_div (((hasDerivAt_id' _).const_mul k1).fun_div ((((hasDerivAt_id' _).const_mul k1).const_add 1).fun_mul (((hasDerivAt_id' _).const_mul k2).const_add 1)) (by positivity)) (by positivity)
  rw [hder.deriv]
  field_simp
  ring

/-- The residence times tau and 1/(k1·k2·tau) give the same GeF₃ fraction. -/
theorem gef3_fraction_same_at_two_residence_times (k1 k2 tau y : ℝ) (hk1 : 0 < k1) (hk2 : 0 < k2) (htau : 0 < tau)
    (ey : y = k1 * tau / ((1 + k1 * tau) * (1 + k2 * tau))) :
    k1 * (1 / (k1 * k2 * tau)) / ((1 + k1 * (1 / (k1 * k2 * tau))) * (1 + k2 * (1 / (k1 * k2 * tau)))) = y := by
  subst ey
  field_simp
  ring

end GefFractionAndResidenceTimeIn
